import Mathlib

/-!
# Self-interstitial excess across a membrane and the back-surface recombination length

Self-interstitials diffuse in steady state, without bulk recombination, through a membrane of thickness L from an oxidising front face to a capped back face. The diffusivity D and the equilibrium concentration are uniform. The excess is the concentration minus its equilibrium value; it is held at Ef at the front face. At the back face, the net loss rate per unit area is k_b times the excess there, with k_b a constant velocity.

The depth x is measured from the front face, and l = D/k_b is the recombination length of the back face. Sf and Sb are the concentrations at the front and back faces, each divided by the equilibrium concentration. The ratio of the front excess to the back excess is r = (Sf − 1)/(Sb − 1), and the recombination length follows from it as L/(r − 1).
-/

open Real

namespace SelfInterstitialExcessAcrossAMembrane

/-- For the linear excess profile Ef·(L + l − x)/(L + l), the negative of the slope at any x > 0 equals the profile's value at the back face divided by l. -/
theorem neg_excess_slope_eq_back_excess_div_recombination_length (x L l Ef : ℝ) (hx : 0 < x) (hL : 0 < L) (hl : 0 < l) (hEf : 0 < Ef) :
    -deriv (fun x ↦ Ef * (L + l - x) / (L + l)) x = Ef * (L + l - L) / (L + l) / l := by
  have hder : HasDerivAt (fun x ↦ Ef * (L + l - x) / (L + l)) _ x :=
    (((hasDerivAt_id' _).const_sub (L + l)).const_mul Ef).div_const (L + l)
  rw [hder.deriv]
  field_simp
  ring

/-- Using the supersaturation ratio Sf/Sb in place of the excess ratio (Sf − 1)/(Sb − 1) multiplies the inferred recombination length by Sb/(Sb − 1). -/
theorem recombination_length_factor_from_supersaturation_ratio (L Sf Sb : ℝ) (hL : 0 < L) (hSf : 0 < Sf) (hSb : 0 < Sb)
    (hne : L / ((Sf - 1) / (Sb - 1) - 1) ≠ 0) (hne1 : Sf / Sb - 1 ≠ 0)
    (hne2 : (Sf - 1) / (Sb - 1) - 1 ≠ 0) (hne3 : Sb - 1 ≠ 0) :
    L / (Sf / Sb - 1) / (L / ((Sf - 1) / (Sb - 1) - 1)) = Sb / (Sb - 1) := by
  grind

/-- At fixed thickness L, the logarithmic derivative of the recombination length L/(r − 1) with respect to the excess ratio r, d ln(length)/d ln r, is −r/(r − 1). -/
theorem recombination_length_log_sensitivity_to_excess_ratio (L r : ℝ) (hL : 0 < L) (hr : 0 < r) (hne : L / (r - 1) ≠ 0) (hne1 : r - 1 ≠ 0) :
    deriv (fun r ↦ L / (r - 1)) r * r / (L / (r - 1)) = (-r) / (r - 1) := by
  have hder : HasDerivAt (fun r ↦ L / (r - 1)) _ r :=
    (hasDerivAt_const _ L).fun_div ((hasDerivAt_id' _).sub_const 1) hne1
  rw [hder.deriv]
  field_simp
  ring

end SelfInterstitialExcessAcrossAMembrane
